import Mathlib

/-!
# Oxygen transport in a capillary sensor and oxygen depletion in a nitrogen-purged room

Oxygen travels through a capillary to an electrode that consumes it, while nitrogen has zero net flux. Transport is steady and one-dimensional, in an ideal binary mixture at uniform pressure and temperature. Here z is the distance from the mouth, x the oxygen mole fraction at the mouth, cg the total molar concentration, Dg the constant binary diffusion coefficient, and Jf the molar oxygen flux toward the electrode.

The last theorem concerns a well-mixed room of volume Vs that receives supply air at the volume flow rate Qas and leaking nitrogen at the rate Qns; the exhaust removes their sum. There ts is the time since the leak began, and x is the oxygen mole fraction of the supply air and of the room initially. All variables are positive.
-/

open Real

namespace OxygenTransportInACapillarySensor

/-- For the oxygen mole fraction profile y(z) = 1 − (1 − x)·exp(Jf·z/(cg·Dg)), the diffusive flux −cg·Dg·dy/dz and the flux y·Jf carried by the drift of the mixture add up to Jf. -/
theorem oxygen_profile_satisfies_stefan_flux_equation (x z cg Dg Jf : ℝ) (hx : 0 < x) (hz : 0 < z) (hcg : 0 < cg) (hDg : 0 < Dg) (hJf : 0 < Jf) :
    (-cg) * Dg * deriv (fun z ↦ 1 - (1 - x) * exp (Jf * z / (cg * Dg))) z + (1 - (1 - x) * exp (Jf * z / (cg * Dg))) * Jf = Jf := by
  have hder : HasDerivAt (fun z ↦ 1 - (1 - x) * exp (Jf * z / (cg * Dg))) _ z :=
    ((((hasDerivAt_id' _).const_mul Jf).div_const (cg * Dg)).exp.const_mul (1 - x)).const_sub 1
  rw [hder.deriv]
  field_simp
  ring

/-- For the nitrogen mole fraction profile (1 − x)·exp(Jf·z/(cg·Dg)), the diffusive flux toward the mouth, cg·Dg times the gradient, equals the flux carried toward the electrode by the drift, the nitrogen fraction times Jf. -/
theorem nitrogen_back_diffusion_balances_drift (x z cg Dg Jf : ℝ) (hx : 0 < x) (hz : 0 < z) (hcg : 0 < cg) (hDg : 0 < Dg) (hJf : 0 < Jf) :
    cg * Dg * deriv (fun z ↦ (1 - x) * exp (Jf * z / (cg * Dg))) z = (1 - x) * exp (Jf * z / (cg * Dg)) * Jf := by
  have hder : HasDerivAt (fun z ↦ (1 - x) * exp (Jf * z / (cg * Dg))) _ z :=
    (((hasDerivAt_id' _).const_mul Jf).div_const (cg * Dg)).exp.const_mul (1 - x)
  rw [hder.deriv]
  field_simp

/-- The room's oxygen mole fraction X(ts) = x∞ + (x − x∞)·exp(−ts·(Qas + Qns)/Vs), with x∞ = Qas·x/(Qas + Qns), satisfies the oxygen balance Vs·dX/dts = Qas·x − (Qas + Qns)·X. -/
theorem exponential_relaxation_satisfies_room_oxygen_balance (x ts Vs Qas Qns : ℝ) (hx : 0 < x) (hts : 0 < ts) (hVs : 0 < Vs) (hQas : 0 < Qas)
    (hQns : 0 < Qns) :
    Vs * deriv (fun ts ↦ Qas * x / (Qas + Qns) + (x - Qas * x / (Qas + Qns)) * exp ((-ts) * (Qas + Qns) / Vs)) ts = Qas * x - (Qas + Qns) * (Qas * x / (Qas + Qns) + (x - Qas * x / (Qas + Qns)) * exp ((-ts) * (Qas + Qns) / Vs)) := by
  have hder : HasDerivAt (fun ts ↦ Qas * x / (Qas + Qns) + (x - Qas * x / (Qas + Qns)) * exp ((-ts) * (Qas + Qns) / Vs)) _ ts :=
    ((((hasDerivAt_id' _).fun_neg.mul_const (Qas + Qns)).div_const Vs).exp.const_mul (x - Qas * x / (Qas + Qns))).const_add (Qas * x / (Qas + Qns))
  rw [hder.deriv]
  field_simp
  ring

end OxygenTransportInACapillarySensor
